import Mathlib

/-!
# Oregonator: Steady-State Slopes, Rate-Coefficient Sensitivities and the Hurwitz Expression

The Oregonator has the irreversible mass-action steps A+Y→X+P, X+Y→2P, A+X→2X+2Z, 2X→A+P and B+Z→½Y, with A, B and P held fixed. At a steady state, j1 is the rate of X+Y→2P, j2 that of A+Y→X+P and also of 2X→A+P, sr = j1+j2 and rho = j1/j2 = 3·sw/sx. hx and hy are the reciprocal steady concentrations of X and Y, and cx and cy their varying concentrations. After a small addition of X, Y or Z alone, sx, sy or sz is the initial decay rate of the excess per unit excess; sw is the initial rate of decrease of Y per unit excess of X. The linearised kinetics has the characteristic polynomial λ³+α₁λ²+α₂λ+α₃, with α₁ = sx+sy+sz, α₂ = (sx+sy)·sz−ms·sx·sy and α₃ = gs·sx·sy·sz. FF is a quadratic in sz with linear coefficient bs.
-/

open Real

namespace OregonatorSteadyStateSlopesRateCoefficient

/-- At the steady state, the derivative of the net formation rate of X with respect to the concentration of X is −3·j2·hx. -/
theorem deriv_net_rate_x_wrt_conc_x (j1 j2 hx hy : ℝ) (hj1 : 0 < j1) (hj2 : 0 < j2) (hhx : 0 < hx) (hhy : 0 < hy) :
    deriv (fun cx ↦ j2 * (1 / hy) * hy - j1 * cx * (1 / hy) * hx * hy + (j1 + j2) * cx * hx - 2 * j2 * (cx * hx) ^ 2) (1 / hx) = (-3) * j2 * hx := by
  have hder : HasDerivAt (fun cx ↦ j2 * (1 / hy) * hy - j1 * cx * (1 / hy) * hx * hy + (j1 + j2) * cx * hx - 2 * j2 * (cx * hx) ^ 2) _ (1 / hx) :=
    (((((((hasDerivAt_id' _).const_mul j1).mul_const (1 / hy)).mul_const hx).mul_const hy).const_sub (j2 * (1 / hy) * hy)).fun_add (((hasDerivAt_id' _).const_mul (j1 + j2)).mul_const hx)).fun_sub ((((hasDerivAt_id' _).mul_const hx).fun_pow 2).const_mul (2 * j2))
  rw [hder.deriv]
  field_simp
  ring

/-- At the steady state, the derivative of the net formation rate of X with respect to the concentration of Y is −(j1 − j2)·hy. -/
theorem deriv_net_rate_x_wrt_conc_y (j1 j2 hx hy : ℝ) (hj1 : 0 < j1) (hj2 : 0 < j2) (hhx : 0 < hx) (hhy : 0 < hy) :
    deriv (fun cy ↦ j2 * cy * hy - j1 * (1 / hx) * cy * hx * hy + (j1 + j2) * (1 / hx) * hx - 2 * j2 * (1 / hx * hx) ^ 2) (1 / hy) = (-(j1 - j2)) * hy := by
  have hder : HasDerivAt (fun cy ↦ j2 * cy * hy - j1 * (1 / hx) * cy * hx * hy + (j1 + j2) * (1 / hx) * hx - 2 * j2 * (1 / hx * hx) ^ 2) _ (1 / hy) :=
    (((((hasDerivAt_id' _).const_mul j2).mul_const hy).fun_sub ((((hasDerivAt_id' _).const_mul (j1 * (1 / hx))).mul_const hx).mul_const hy)).add_const ((j1 + j2) * (1 / hx) * hx)).sub_const (2 * j2 * (1 / hx * hx) ^ 2)
  rw [hder.deriv]
  field_simp
  ring

/-- For the rate coefficient of 2X→A+P, written as k₄ = sx·(sx + 3·sw)/(9·sr), the logarithmic derivative ∂ln k₄/∂ln sx is 1 + 1/(1 + rho), where rho = 3·sw/sx. -/
theorem log_sensitivity_k4_to_sx (sx sw sr : ℝ) (hsx : 0 < sx) (hsw : 0 < sw) (hsr : 0 < sr) :
    sx * deriv (fun sx ↦ log (sx * (sx + 3 * sw) / (9 * sr))) sx = 1 + 1 / (1 + 3 * sw / sx) := by
  have hder : HasDerivAt (fun sx ↦ log (sx * (sx + 3 * sw) / (9 * sr))) _ sx :=
    (((hasDerivAt_id' _).fun_mul ((hasDerivAt_id' _).add_const (3 * sw))).div_const (9 * sr)).log (by positivity)
  rw [hder.deriv]
  field_simp

/-- For the same coefficient k₄ = sx·(sx + 3·sw)/(9·sr), the logarithmic derivative ∂ln k₄/∂ln sw is rho/(1 + rho), where rho = 3·sw/sx. -/
theorem log_sensitivity_k4_to_sw (sx sw sr : ℝ) (hsx : 0 < sx) (hsw : 0 < sw) (hsr : 0 < sr) :
    sw * deriv (fun sw ↦ log (sx * (sx + 3 * sw) / (9 * sr))) sw = 3 * sw / sx / (1 + 3 * sw / sx) := by
  have hder : HasDerivAt (fun sw ↦ log (sx * (sx + 3 * sw) / (9 * sr))) _ sw :=
    (((((hasDerivAt_id' _).const_mul 3).const_add sx).const_mul sx).div_const (9 * sr)).log (by positivity)
  rw [hder.deriv]
  field_simp

/-- The quadratic FF = (sx + sy)·sz² + bs·sz − ms·sx·sy·(sx + sy) equals the Routh–Hurwitz expression α₁α₂ − α₃. -/
theorem hurwitz_expression_eq_quadratic_in_sz (sx sy sz rho gs ms bs FF : ℝ) (hsx : 0 < sx) (hsy : 0 < sy) (hsz : 0 < sz)
    (hrho : 0 < rho) (egs : gs = 2 * (2 * rho + 1) / (3 * (rho + 1)))
    (ems : ms = (rho ^ 2 - 4 * rho - 3) / (3 * (rho + 1)))
    (ebs : bs = (sx + sy) ^ 2 - (ms + gs) * sx * sy)
    (eFF : FF = (sx + sy) * sz ^ 2 + bs * sz - ms * sx * sy * (sx + sy)) :
    FF = (sx + sy + sz) * ((sx + sy) * sz - ms * sx * sy) - gs * sx * sy * sz := by
  subst eFF ebs ems egs
  ring

end OregonatorSteadyStateSlopesRateCoefficient
